import Mathlib

/-!
# Resonant group delay of an all-pass ring

A closed waveguide ring is coupled at one point to a single bus waveguide. Ring and bus each carry one mode in one direction, and the coupler is lossless. Light enters on resonance, where the round-trip phase is a whole multiple of 2π. The symbol t is the amplitude transmission of the coupler, and a is the factor by which one round trip multiplies the field amplitude, with a = 1 for a ring without loss. Both are independent of frequency. The symbol fd is the group delay of the transmitted light on resonance divided by the group delay of one round trip. It is given by fd = a(1 − t²)/((a − t)(1 − at)).
-/

open Real

namespace ResonantGroupDelayOfAnAll

/-- For a ring without loss (a = 1), the resonant group delay in units of the round-trip group delay simplifies to (1 + t)/(1 − t). -/
theorem lossless_resonant_delay_ratio (t : ℝ) (ht : 0 < t) (hne : (1 - t) * (1 - 1 * t) ≠ 0) (hne1 : 1 - t ≠ 0) :
    1 * (1 - t ^ 2) / ((1 - t) * (1 - 1 * t)) = (1 + t) / (1 - t) := by
  field_simp
  ring

/-- The resonant group delay in units of the round-trip group delay can be written as (1 − t²)/(1 + t² − t(a + 1/a)), where the round-trip amplitude factor a enters only through the sum a + 1/a. -/
theorem resonant_delay_ratio_via_a_add_inv (t a fd : ℝ) (ht : 0 < t) (ha : 0 < a) (hne : (a - t) * (1 - a * t) ≠ 0)
    (hne1 : 1 + t ^ 2 - t * (a + 1 / a) ≠ 0)
    (efd : fd = a * (1 - t ^ 2) / ((a - t) * (1 - a * t))) :
    fd = (1 - t ^ 2) / (1 + t ^ 2 - t * (a + 1 / a)) := by
  subst efd
  field_simp
  ring

end ResonantGroupDelayOfAnAll
